import Mathlib

/-!
# Damping of a transverse phonon by thermal longitudinal phonons

In an isotropic elastic continuum with linear dispersion, a transverse phonon of wavenumber q is absorbed by a thermal longitudinal phonon of wavenumber k, giving another longitudinal phonon. The ratio of transverse to longitudinal sound velocity is cs. The occupation of the transverse mode is n; those of the initial and final longitudinal modes are Na1 and Nb1. The variable x is the energy of a thermal longitudinal phonon divided by k_BT.

Gs is the shear modulus, Ms the longitudinal modulus and Ds the density, so cs² = Gs/Ms and the squared longitudinal velocity is Ms/Ds. The transverse phonon's energy is taken as small against k_BT, and its frequency as large against the thermal phonons' decay rate. At fixed q, temperature and strain coupling constant, the damping rate is then proportional to fq = cs²(1 − cs²)/(Ds·(Ms/Ds)²).
-/

open Real

namespace DampingOfATransversePhononBy

/-- If the cosine of the angle between the wavevectors of the two incoming phonons is cs − (1 − cs²)q/(2k), the squared wavenumber of the final longitudinal phonon is (k + cs·q)². -/
theorem final_wavenumber_sq_at_allowed_angle (k q cs : ℝ) (hk : 0 < k) (hq : 0 < q) (hcs : 0 < cs) :
    k ^ 2 + 2 * k * q * (cs - (1 - cs ^ 2) * q / (2 * k)) + q ^ 2 = (k + cs * q) ^ 2 := by
  field_simp
  ring

/-- The occupation factor of absorption minus that of the reverse process equals (Na1 − Nb1)·n − Nb1·(1 + Na1). -/
theorem net_absorption_occupation_factor (n Na1 Nb1 : ℝ) (hn : 0 < n) (hNa1 : 0 < Na1) (hNb1 : 0 < Nb1) :
    n * Na1 * (1 + Nb1) - (1 + n) * Nb1 * (1 + Na1) = (Na1 - Nb1) * n - Nb1 * (1 + Na1) := by
  ring

/-- The negative derivative of the Bose occupation 1/(eˣ − 1) with respect to x is eˣ/(eˣ − 1)². -/
theorem neg_deriv_bose_occupation (x : ℝ) (hx : 0 < x) (hne : exp x - 1 ≠ 0) (hne1 : (exp x - 1) ^ 2 ≠ 0) :
    -deriv (fun x ↦ 1 / (exp x - 1)) x = exp x / (exp x - 1) ^ 2 := by
  have hder : HasDerivAt (fun x ↦ 1 / (exp x - 1)) _ x :=
    (hasDerivAt_const _ 1).fun_div ((hasDerivAt_id' _).exp.sub_const 1) hne
  rw [hder.deriv]
  ring

/-- With Ms and Ds held fixed, the derivative of ln fq with respect to ln Gs, written as Gs·(dfq/dGs)/fq, is (1 − 2Gs/Ms)/(1 − Gs/Ms). -/
theorem log_log_slope_of_damping_factor_in_shear_modulus_at_fixed_wavevector (Gs Ms Ds fq : ℝ) (hGs : 0 < Gs) (hMs : 0 < Ms) (hDs : 0 < Ds) (hne : fq ≠ 0)
    (hne1 : 1 - Gs / Ms ≠ 0) (efq : fq = Gs / Ms * (1 - Gs / Ms) / (Ds * (Ms / Ds) ^ 2)) :
    Gs * deriv (fun Gs ↦ Gs / Ms * (1 - Gs / Ms) / (Ds * (Ms / Ds) ^ 2)) Gs / fq = (1 - 2 * Gs / Ms) / (1 - Gs / Ms) := by
  subst efq
  have hder : HasDerivAt (fun Gs ↦ Gs / Ms * (1 - Gs / Ms) / (Ds * (Ms / Ds) ^ 2)) _ Gs :=
    (((hasDerivAt_id' _).div_const Ms).fun_mul (((hasDerivAt_id' _).div_const Ms).const_sub 1)).div_const (Ds * (Ms / Ds) ^ 2)
  rw [hder.deriv]
  field_simp
  ring

end DampingOfATransversePhononBy
